import Mathlib

/-!
# Hyperfine constants of the J = 1 levels of an sp configuration in LS coupling

One s electron and one p electron outside closed subshells form the levels ³P₁ and ¹P₁. Their magnetic dipole hyperfine constants A, defined by the interaction A I·J, are taken to first order and in pure LS coupling. The p electron is nonrelativistic, with spin g-factor 2, and the nucleus is a point.

The s electron with spin s contributes ws I·s to the interaction, so ws is its hyperfine constant. For the p electron, wl = (μ₀/4π) 2μ_B g_I μ_N ⟨r⁻³⟩, where g_I μ_N I is the nuclear magnetic moment and ⟨r⁻³⟩ is the mean inverse cube of the electron's distance from the nucleus. Both constants are energies and are taken as positive here.

Each level mixes a p₁/₂ and a p₃/₂ state, with weights 2/3 and 1/3 in ³P₁ and 1/3 and 2/3 in ¹P₁.
-/

open Real

namespace HyperfineConstantsOfTheJLevels

/-- For ³P₁, the weighted p₁/₂ and p₃/₂ contributions and their cross term add up to the hyperfine constant ws/4 + wl. -/
theorem triplet_p1_hyperfine_constant_in_ls_coupling (ws wl : ℝ) (hws : 0 < ws) (hwl : 0 < wl) :
    2 / 3 * (ws / 2 + 4 * wl / 3) + 1 / 3 * ((-ws) / 4 + 2 * wl / 3) - √2 / 3 * √2 / 6 * wl = ws / 4 + wl := by
  field_simp
  rw [Real.sq_sqrt (by positivity)]
  ring

/-- For ¹P₁, the weighted p₁/₂ and p₃/₂ contributions and their cross term add up to the hyperfine constant wl, and the s-electron constant ws cancels. -/
theorem singlet_p1_hyperfine_constant_in_ls_coupling (ws wl : ℝ) (hws : 0 < ws) (hwl : 0 < wl) :
    1 / 3 * (ws / 2 + 4 * wl / 3) + 2 / 3 * ((-ws) / 4 + 2 * wl / 3) + √2 / 3 * √2 / 6 * wl = wl := by
  field_simp
  rw [Real.sq_sqrt (by positivity)]
  ring

end HyperfineConstantsOfTheJLevels
